import Mathlib

/-!
# Discharge of a storage node by field tunnelling

An isolated n-type storage node loses charge through a tunnelling current k·f²·exp(−b/f), the only current at the node. Here f > 0 is the field, which is the node voltage minus the constant voltage at which the field vanishes, divided by a fixed length. The constants k > 0 and b > 0 are the prefactor of the current and the field constant in its exponent. The symbol cd > 0 is the product of the node capacitance and that fixed length. Charge conservation then gives the time derivative of the field as −(k/cd)·f²·exp(−b/f). D1 is the time derivative of b/f during the discharge, written by the chain rule as this rate times the derivative of b/f with respect to f.
-/

open Real

namespace DischargeOfAStorageNodeBy

/-- With the field falling at the rate set by the tunnelling current, the time derivative of b/f is (k·b/cd)·exp(−b/f). -/
theorem time_derivative_of_b_over_field (f b k cd D1 : ℝ) (hf : 0 < f) (hb : 0 < b) (hk : 0 < k) (hcd : 0 < cd)
    (eD1 : D1 = (-(k / cd)) * f ^ 2 * exp ((-b) / f) * deriv (fun f ↦ b / f) f) :
    D1 = k * b / cd * exp ((-b) / f) := by
  subst eD1
  have hder : HasDerivAt (fun f ↦ b / f) _ f :=
    (hasDerivAt_const _ b).fun_div (hasDerivAt_id' _) (by positivity)
  rw [hder.deriv]
  field_simp
  ring

/-- The tunnelling current divided by its prefactor k, f²·exp(−b/f), has the derivative (2f + b)·exp(−b/f) with respect to the field. -/
theorem field_derivative_of_current_over_prefactor (f b : ℝ) (hf : 0 < f) (hb : 0 < b) :
    deriv (fun f ↦ f ^ 2 * exp ((-b) / f)) f = (2 * f + b) * exp ((-b) / f) := by
  have hder : HasDerivAt (fun f ↦ f ^ 2 * exp ((-b) / f)) _ f :=
    ((hasDerivAt_id' _).fun_pow 2).fun_mul ((hasDerivAt_const _ (-b)).fun_div (hasDerivAt_id' _) (by positivity)).exp
  rw [hder.deriv]
  field_simp
  ring

end DischargeOfAStorageNodeBy
